import Mathlib

/-!
# SET voltage distribution of a nucleation-limited Ag/AgI/Pt cell under a voltage ramp

An Ag/AgI/Pt cell at temperature T, initially without a nucleus, is ramped as V = st with s > 0. The whole voltage acts as overpotential for Ag⁺ reduction at Pt. Stable nuclei appear as Poisson events at the rate k₀·exp(V/V₀), and the first one switches (sets) the cell without delay. Here k₀ is the zero-voltage rate and V₀ = k_B·T/((n + α)q), with constant critical nucleus size of n atoms, transfer coefficient α and elementary charge q.

In the theorems, x = V/V₀ is the dimensionless voltage and ep = k₀V₀/s is the dimensionless inverse ramp rate. The premises give the probability that the cell is still unswitched as S(x) = exp(−ep·(exp(x) − 1)), which the theorems take as their starting point. The probability density of the dimensionless SET voltage is p = −dS/dx. Derivatives are taken with respect to x at fixed ep.
-/

open Real

namespace SetVoltageDistributionOfANucleation

/-- For x > 0 and ep > 0, the SET voltage density p = −dS/dx obtained from the unswitched probability S = exp(−ep·(exp(x) − 1)) equals ep·exp(x)·S. -/
theorem set_voltage_density_from_unswitched_probability (x ep : ℝ) (hx : 0 < x) (hep : 0 < ep) :
    -deriv (fun x ↦ exp ((-ep) * (exp x - 1))) x = ep * exp x * exp ((-ep) * (exp x - 1)) := by
  have hder : HasDerivAt (fun x ↦ exp ((-ep) * (exp x - 1))) _ x :=
    (((hasDerivAt_id' _).exp.sub_const 1).const_mul (-ep)).exp
  rw [hder.deriv]
  ring

/-- For x > 0 and ep > 0, the SET voltage density p = ep·exp(x)·exp(−ep·(exp(x) − 1)) has the logarithmic derivative d(ln p)/dx = 1 − ep·exp(x). -/
theorem log_derivative_of_set_voltage_density (x ep : ℝ) (hx : 0 < x) (hep : 0 < ep) :
    deriv (fun x ↦ log (ep * exp x * exp ((-ep) * (exp x - 1)))) x = 1 - ep * exp x := by
  have hder : HasDerivAt (fun x ↦ log (ep * exp x * exp ((-ep) * (exp x - 1)))) _ x :=
    (((hasDerivAt_id' _).exp.const_mul ep).fun_mul (((hasDerivAt_id' _).exp.sub_const 1).const_mul (-ep)).exp).log (by positivity)
  rw [hder.deriv]
  field_simp
  ring

end SetVoltageDistributionOfANucleation
